import Mathlib

/-!
# Singlet-triplet energetics of a pseudo-Jahn-Teller model of Si₃ from two vertical energies

In a pseudo-Jahn-Teller model of Si₃, two electrons occupy degenerate orbitals, which a vibration of amplitude Q shifts to ±FQ at elastic energy K₀Q²/2. The triplet minimum is equilateral; the lowest singlet distorts to amplitude Q₀. Vs and Ws are the vertical energies V and W from this singlet minimum to the triplet and the second singlet.

These model relations are premises: JVW is the exchange integral J = (W−V)/2; SVW is S = 4F²/K₀ = (3W−V)/2; gVW is g = S/J; DVW is the depth Δ = (4VW−V²−2W²)/(3W−V) of the singlet minimum below the triplet minimum. The lowest singlet crosses the triplet at Eₓ = 4J²/S above the triplet minimum, and U = K₀Q₀² = S−J²/S.

Derivatives in V or W hold the other fixed. Errors of V and W are independent, share the standard deviation σ, and propagate to first order.
-/

open Real

namespace SingletTripletEnergeticsOfAPseudo

/-- With J and g expressed through V and W, the depth J[(g + 1/g)/2 − 3] of the singlet minimum equals (4VW − V² − 2W²)/(3W − V). -/
theorem singlet_depth_from_vertical_energies (Vs Ws DVW JVW gVW : ℝ) (hVs : 0 < Vs) (hWs : 0 < Ws) (hne : 3 * Ws - Vs ≠ 0)
    (hne1 : Ws - Vs ≠ 0) (hne2 : gVW ≠ 0)
    (eDVW : DVW = (4 * Vs * Ws - Vs ^ 2 - 2 * Ws ^ 2) / (3 * Ws - Vs))
    (eJVW : JVW = (Ws - Vs) / 2) (egVW : gVW = (3 * Ws - Vs) / (Ws - Vs)) :
    JVW * ((gVW + 1 / gVW) / 2 - 3) = DVW := by
  subst egVW eJVW eDVW
  grind

/-- The squares of the derivatives of J with respect to V and W add up to 1/2, the factor of σ² in the variance of J. -/
theorem exchange_integral_variance_factor (Vs Ws : ℝ) (hVs : 0 < Vs) (hWs : 0 < Ws) :
    (deriv (fun Vs ↦ (Ws - Vs) / 2) Vs) ^ 2 + (deriv (fun Ws ↦ (Ws - Vs) / 2) Ws) ^ 2 = 1 / 2 := by
  have hder1 : HasDerivAt (fun Vs ↦ (Ws - Vs) / 2) _ Vs :=
    ((hasDerivAt_id' _).const_sub Ws).div_const 2
  have hder2 : HasDerivAt (fun Ws ↦ (Ws - Vs) / 2) _ Ws :=
    ((hasDerivAt_id' _).sub_const Vs).div_const 2
  rw [hder1.deriv, hder2.deriv]
  ring

/-- The quantity U = S − J²/S, twice the elastic energy at the singlet minimum, equals 2(V − Δ). -/
theorem twice_elastic_energy_from_gap_and_depth (Vs Ws DVW JVW SVW : ℝ) (hVs : 0 < Vs) (hWs : 0 < Ws) (hne : 3 * Ws - Vs ≠ 0)
    (hne1 : SVW ≠ 0) (eDVW : DVW = (4 * Vs * Ws - Vs ^ 2 - 2 * Ws ^ 2) / (3 * Ws - Vs))
    (eJVW : JVW = (Ws - Vs) / 2) (eSVW : SVW = (3 * Ws - Vs) / 2) :
    SVW - JVW ^ 2 / SVW = 2 * (Vs - DVW) := by
  subst eSVW eJVW eDVW
  field_simp
  ring

end SingletTripletEnergeticsOfAPseudo
